import Mathlib

/-!
# Kinetic isotope effect in precursor-mediated dissociation

A hydride molecule or its deuterated counterpart strikes a surface and is trapped with probability a. A trapped molecule either dissociates irreversibly, with rate constant kH for the hydride and kD for the deuteride, or desorbs intact with rate constant kd. All sticking passes through the trapped state, the rate constants do not change in time, and a and kd are the same for both isotopes. The sticking probability, dissociated molecules per incident molecule, is then a·kH/(kH + kd) for the hydride and a·kD/(kD + kd) for the deuteride. The isotope effect of the dissociation step is kH/kD. In the derivative, r is the sticking probability of the hydride divided by that of the deuteride, and u is the fraction of trapped hydride molecules that dissociate; the isotope effect kH/kD inferred from them is (r − u)/(1 − u).
-/

open Real

namespace KineticIsotopeEffectInPrecursorMediated

/-- The hydride-to-deuteride ratio of sticking probabilities is a weighted mean of 1 and the isotope effect kH/kD. The weights are the fractions of trapped hydride that dissociate and desorb, respectively. -/
theorem sticking_ratio_eq_weighted_mean (kH kD kd a : ℝ) (hkH : 0 < kH) (hkD : 0 < kD) (hkd : 0 < kd) (ha : 0 < a) :
    a * kH / (kH + kd) / (a * kD / (kD + kd)) = kH / (kH + kd) + kH / kD * (1 - kH / (kH + kd)) := by
  field_simp
  ring

/-- The dissociating fraction of trapped deuteride divided by that of trapped hydride is a weighted mean of 1 and kD/kH. The weights are the fractions of trapped deuteride that dissociate and desorb, respectively. -/
theorem inverse_sticking_ratio_from_deuteride_fraction (kH kD kd : ℝ) (hkH : 0 < kH) (hkD : 0 < kD) (hkd : 0 < kd) :
    kD / (kD + kd) / (kH / (kH + kd)) = kD / (kD + kd) + kD / kH * (1 - kD / (kD + kd)) := by
  field_simp
  ring

/-- At fixed sticking ratio r, the derivative of the inferred isotope effect (r − u)/(1 − u) with respect to the dissociating hydride fraction u is (r − 1)/(1 − u)². -/
theorem deriv_inferred_isotope_effect_wrt_hydride_fraction (u r : ℝ) (hu : 0 < u) (hr : 0 < r) (hne : 1 - u ≠ 0) (hne1 : (1 - u) ^ 2 ≠ 0) :
    deriv (fun u ↦ (r - u) / (1 - u)) u = (r - 1) / (1 - u) ^ 2 := by
  have hder : HasDerivAt (fun u ↦ (r - u) / (1 - u)) _ u :=
    ((hasDerivAt_id' _).const_sub r).fun_div ((hasDerivAt_id' _).const_sub 1) hne
  rw [hder.deriv]
  ring

end KineticIsotopeEffectInPrecursorMediated
